import Mathlib

/-!
# Drift-layer resistance at fixed blocking voltage

A uniformly doped n-type drift layer lies between a metal barrier contact and a heavily doped substrate. At the blocking limit the field at the metal equals the critical field Fc, and the potential drop across the layer, built-in potential included, is V. In the on state the electron density equals the donor density. Layers are compared at fixed V, Fc, permittivity ep and electron mobility mob; q is the elementary charge.

L is the thickness of a layer that is fully depleted at the blocking limit, Nd the donor density with which it blocks V, and Rd its on-resistance times area. Lopt = 3V/(2Fc) is the thickness of least resistance, w is the thickness divided by Lopt, and d = w − 1. Nnpt = ep·Fc²/(2qV) is the donor density of layers in which the field falls to zero at or before the far face.
-/

open Real

namespace DriftLayerResistanceAtFixedBlocking

/-- A fully depleted layer of thickness L, with the doping that makes it block V, has the resistance L³/(2·mob·ep·(Fc·L − V)). -/
theorem resistance_of_fully_depleted_layer (V Fc L q mob ep Nd Rd : ℝ) (hV : 0 < V) (hFc : 0 < Fc) (hL : 0 < L) (hq : 0 < q)
    (hmob : 0 < mob) (hep : 0 < ep) (hne : q * mob * Nd ≠ 0)
    (hne1 : 2 * mob * ep * (Fc * L - V) ≠ 0) (eNd : Nd = 2 * ep * (Fc * L - V) / (q * L ^ 2))
    (eRd : Rd = L / (q * mob * Nd)) :
    Rd = L ^ 3 / (2 * mob * ep * (Fc * L - V)) := by
  subst eRd eNd
  field_simp

/-- At the thickness Lopt, the doping that holds the blocking voltage is 4·ep·Fc²/(9qV). -/
theorem doping_at_optimal_thickness (V Fc q ep Lopt : ℝ) (hV : 0 < V) (hFc : 0 < Fc) (hq : 0 < q) (hep : 0 < ep)
    (eLopt : Lopt = 3 * V / (2 * Fc)) :
    2 * ep * (Fc * Lopt - V) / (q * Lopt ^ 2) = 4 * ep * Fc ^ 2 / (9 * q * V) := by
  subst eLopt
  field_simp
  ring

/-- At the thickness Lopt, with the doping that holds the blocking voltage, the resistance is 27V²/(8·mob·ep·Fc³). -/
theorem resistance_at_optimal_thickness (V Fc q mob ep Lopt : ℝ) (hV : 0 < V) (hFc : 0 < Fc) (hq : 0 < q) (hmob : 0 < mob)
    (hep : 0 < ep) (hne : q * mob * (2 * ep * (Fc * Lopt - V) / (q * Lopt ^ 2)) ≠ 0)
    (eLopt : Lopt = 3 * V / (2 * Fc)) :
    Lopt / (q * mob * (2 * ep * (Fc * Lopt - V) / (q * Lopt ^ 2))) = 27 * V ^ 2 / (8 * mob * ep * Fc ^ 3) := by
  subst eLopt
  field_simp
  ring

/-- With the doping readjusted to hold V, the resistance at thickness w·Lopt divided by that at Lopt is w³/(3w − 2). -/
theorem resistance_ratio_from_relative_thickness (V Fc q mob ep w Lopt : ℝ) (hV : 0 < V) (hFc : 0 < Fc) (hq : 0 < q) (hmob : 0 < mob)
    (hep : 0 < ep) (hw : 0 < w)
    (hne : Lopt / (q * mob * (2 * ep * (Fc * Lopt - V) / (q * Lopt ^ 2))) ≠ 0)
    (hne1 : q * mob * (2 * ep * (Fc * (w * Lopt) - V) / (q * (w * Lopt) ^ 2)) ≠ 0)
    (hne2 : q * mob * (2 * ep * (Fc * Lopt - V) / (q * Lopt ^ 2)) ≠ 0) (hne3 : 3 * w - 2 ≠ 0)
    (eLopt : Lopt = 3 * V / (2 * Fc)) :
    w * Lopt / (q * mob * (2 * ep * (Fc * (w * Lopt) - V) / (q * (w * Lopt) ^ 2))) / (Lopt / (q * mob * (2 * ep * (Fc * Lopt - V) / (q * Lopt ^ 2)))) = w ^ 3 / (3 * w - 2) := by
  subst eLopt
  field_simp
  ring

/-- The doping that holds V at thickness w·Lopt, divided by the one at Lopt, is (3w − 2)/w². -/
theorem doping_ratio_from_relative_thickness (V Fc q ep w Lopt : ℝ) (hV : 0 < V) (hFc : 0 < Fc) (hq : 0 < q) (hep : 0 < ep)
    (hw : 0 < w) (hne : 2 * ep * (Fc * Lopt - V) / (q * Lopt ^ 2) ≠ 0)
    (eLopt : Lopt = 3 * V / (2 * Fc)) :
    2 * ep * (Fc * (w * Lopt) - V) / (q * (w * Lopt) ^ 2) / (2 * ep * (Fc * Lopt - V) / (q * Lopt ^ 2)) = (3 * w - 2) / w ^ 2 := by
  subst eLopt
  field_simp
  ring

/-- In a fully depleted layer of thickness w·Lopt that blocks V, the field at the substrate side is 4/(3w) − 1 times the critical field. -/
theorem far_face_field_from_relative_thickness (V Fc q ep w Lopt : ℝ) (hV : 0 < V) (hFc : 0 < Fc) (hq : 0 < q) (hep : 0 < ep)
    (hw : 0 < w) (eLopt : Lopt = 3 * V / (2 * Fc)) :
    (Fc - q * (2 * ep * (Fc * (w * Lopt) - V) / (q * (w * Lopt) ^ 2)) * (w * Lopt) / ep) / Fc = 4 / (3 * w) - 1 := by
  subst eLopt
  field_simp
  ring

/-- The relative excess of the resistance over its value at Lopt, w³/(3w − 2) − 1, equals (w − 1)²(w + 2)/(3w − 2). -/
theorem resistance_penalty_factored (w : ℝ) (hw : 0 < w) (hne : 3 * w - 2 ≠ 0) :
    w ^ 3 / (3 * w - 2) - 1 = (w - 1) ^ 2 * (w + 2) / (3 * w - 2) := by
  grind

/-- For a layer thicker than Lopt by the fraction d, the relative excess resistance equals 3d² minus the remainder 8d³/(1 + 3d). -/
theorem resistance_penalty_as_quadratic_plus_remainder (d : ℝ) (hd : 0 < d) :
    (1 + d) ^ 3 / (1 + 3 * d) - 1 = 3 * d ^ 2 - 8 * d ^ 3 / (1 + 3 * d) := by
  field_simp
  ring

/-- At the thickness 2V/Fc, the doping formula for fully depleted layers gives Nnpt. -/
theorem doping_at_non_punch_through_endpoint (V Fc q ep Nnpt : ℝ) (hV : 0 < V) (hFc : 0 < Fc) (hq : 0 < q) (hep : 0 < ep)
    (eNnpt : Nnpt = ep * Fc ^ 2 / (2 * q * V)) :
    2 * ep * (Fc * (2 * V / Fc) - V) / (q * (2 * V / Fc) ^ 2) = Nnpt := by
  subst eNnpt
  field_simp
  ring

/-- A layer of thickness w·Lopt with the doping Nnpt has 8w/9 times the resistance of the layer of thickness Lopt whose doping holds V. -/
theorem resistance_ratio_with_non_punch_through_doping (V Fc q mob ep w Lopt Nnpt : ℝ) (hV : 0 < V) (hFc : 0 < Fc) (hq : 0 < q) (hmob : 0 < mob)
    (hep : 0 < ep) (hw : 0 < w)
    (hne : Lopt / (q * mob * (2 * ep * (Fc * Lopt - V) / (q * Lopt ^ 2))) ≠ 0)
    (hne1 : q * mob * (2 * ep * (Fc * Lopt - V) / (q * Lopt ^ 2)) ≠ 0)
    (eLopt : Lopt = 3 * V / (2 * Fc)) (eNnpt : Nnpt = ep * Fc ^ 2 / (2 * q * V)) :
    w * Lopt / (q * mob * Nnpt) / (Lopt / (q * mob * (2 * ep * (Fc * Lopt - V) / (q * Lopt ^ 2)))) = 8 * w / 9 := by
  subst eNnpt eLopt
  field_simp
  ring

/-- The derivative of the resistance ratio w³/(3w − 2) with respect to the relative thickness w is 6w²(w − 1)/(3w − 2)². -/
theorem deriv_of_resistance_ratio (w : ℝ) (hw : 0 < w) (hne : 3 * w - 2 ≠ 0) (hne1 : (3 * w - 2) ^ 2 ≠ 0) :
    deriv (fun w ↦ w ^ 3 / (3 * w - 2)) w = 6 * w ^ 2 * (w - 1) / (3 * w - 2) ^ 2 := by
  have hder : HasDerivAt (fun w ↦ w ^ 3 / (3 * w - 2)) _ w :=
    ((hasDerivAt_id' _).fun_pow 3).fun_div (((hasDerivAt_id' _).const_mul 3).sub_const 2) hne
  rw [hder.deriv]
  ring

/-- The cubic w³ − 32w/9 + 64/27, whose vanishing expresses a resistance ratio of 32/27, is the product of w − 4/3 and w² + 4w/3 − 16/9. -/
theorem equal_resistance_cubic_factored (w : ℝ) (hw : 0 < w) :
    (w - 4 / 3) * (w ^ 2 + 4 * w / 3 - 16 / 9) = w ^ 3 - 32 * w / 9 + 64 / 27 := by
  ring

end DriftLayerResistanceAtFixedBlocking
